import Mathlib

/-!
# Isolated OH groups, small clusters and bidentate binding of HfCl₄

Immobile OH groups form a Poisson pattern of areal density cc on an oxide. After bonding to one group, HfCl₄ can bind a partner: another unreacted group within the reach dd. Here x = π·cc·dd² is the initial mean number of partners, and exp(−x) is the fraction of isolated groups. qq is the probability that two partners of a group are out of each other's reach; it enters as an arbitrary positive number.

Linking partners splits the pattern into clusters. Their areal densities, divided by cc and through order x², are taken as given: (x − (1 + qq)x²)/2 for pairs, qq·x²/2 for open chains of three, and (1 − qq)x²/6 for triangles. Chains and triangles together are the triples. For a saturating dose and an infinitely fast second bond, each pair and each triple yields one bidentate fragment (≡Si–O)₂HfCl₂.
-/

open Real

namespace IsolatedOhGroupsSmallClustersAnd

/-- At fixed reach dd, the areal density of isolated groups, cc·exp(−π·cc·dd²), has the derivative (1 − π·cc·dd²)·exp(−π·cc·dd²) with respect to the OH density cc. -/
theorem isolated_group_density_derivative_in_oh_density (cc dd : ℝ) (hcc : 0 < cc) (hdd : 0 < dd) :
    deriv (fun cc ↦ cc * exp ((-π) * cc * dd ^ 2)) cc = (1 - π * cc * dd ^ 2) * exp ((-π) * cc * dd ^ 2) := by
  have hder : HasDerivAt (fun cc ↦ cc * exp ((-π) * cc * dd ^ 2)) _ cc :=
    (hasDerivAt_id' _).fun_mul (((hasDerivAt_id' _).const_mul (-π)).mul_const (dd ^ 2)).exp
  rw [hder.deriv]
  ring

/-- The coefficients qq/2 for open chains and (1 − qq)/6 for triangles add up to (1 + 2·qq)/6, the coefficient of cc·x² in the density of triples. -/
theorem chain_and_triangle_coefficients_sum_to_triple_coefficient (qq : ℝ) (hqq : 0 < qq) :
    qq / 2 + (1 - qq) / 6 = (1 + 2 * qq) / 6 := by
  ring

/-- Twice the pair term (x − (1 + qq)x²)/2 plus three times the triple term x²(1 + 2·qq)/6 equals x − x²/2, independently of qq. -/
theorem pair_and_triple_terms_weighted_by_group_count (x qq : ℝ) (hx : 0 < x) (hqq : 0 < qq) :
    2 * (x - (1 + qq) * x ^ 2) / 2 + 3 * x ^ 2 * (1 + 2 * qq) / 6 = x - x ^ 2 / 2 := by
  ring

/-- The pair term (x − (1 + qq)x²)/2 and the triple term x²(1 + 2·qq)/6 add up to x/2 − (2 + qq)x²/6. This is the model's expression through order x² for the density of bidentate fragments divided by cc, at saturation with an infinitely fast second bond. -/
theorem pair_and_triple_terms_sum_to_bidentate_term (x qq : ℝ) (hx : 0 < x) (hqq : 0 < qq) :
    (x - (1 + qq) * x ^ 2) / 2 + x ^ 2 * (1 + 2 * qq) / 6 = x / 2 - (2 + qq) * x ^ 2 / 6 := by
  ring

end IsolatedOhGroupsSmallClustersAnd
